import Mathlib

/-!
# Critical line and tricritical coefficients of the infinite-range Blume–Capel model

The infinite-range Blume–Capel model has N→∞ spins Sᵢ∈{−1,0,1} with H = DΣSᵢ²−(J/2N)(ΣSᵢ)², δ = D/J, magnetisation m, energy per spin e (in units of J) and temperature t = k_BT/J. Put x = e/δ (the paramagnet's fraction of nonzero spins), kk = 1/(2δ), Lx = ln(2(1−x)/x), lamx = 1−(1−x)·Lx and Gx = 2(1−x)·Lx·(3−Lx)−3.

The following is taken as given. The entropy per spin expands as s = σ₀(x)+A·m²+Bx·m⁴+…, with A = kk·Lx−1/(2x); Ad is ∂A/∂x at fixed kk. On the critical line A = 0, so δ = x·Lx and t = x. At fixed temperature, maximising s−e/t over e adds x(1−x)·Ad²/2 to Bx, giving the canonical quartic coefficient Bcan. Along the ordered branch, parametrised by h = m/t, the energy leaves the critical line as δx+e₁h²+…, where e₁ = x²[(2Lx−3)·lamx−Lx·(3x−1)]/(6·lamx).
-/

open Real

namespace CriticalLineAndTricriticalCoefficientsOf

/-- For x > 0 and x ≠ 1, the critical line δ(x) = x·ln(2(1−x)/x) has slope dδ/dx = −lamx/(1−x). -/
theorem critical_line_slope (x Lx lamx : ℝ) (hx : 0 < x) (hne : 1 - x ≠ 0) (eLx : Lx = log (2 * (1 - x) / x))
    (elamx : lamx = 1 - (1 - x) * Lx) :
    deriv (fun x ↦ x * log (2 * (1 - x) / x)) x = (-lamx) / (1 - x) := by
  subst elamx eLx
  have hder : HasDerivAt (fun x ↦ x * log (2 * (1 - x) / x)) _ x :=
    (hasDerivAt_id' _).fun_mul (((((hasDerivAt_id' _).const_sub 1).const_mul 2).fun_div (hasDerivAt_id' _) (by positivity)).log (by positivity))
  rw [hder.deriv]
  field_simp
  ring

/-- On the critical line, where kk = 1/(2x·Lx), the expression −kk/(x(1−x)) + 1/(2x²) for ∂A/∂x equals −lamx/(2x²(1−x)·Lx). -/
theorem quadratic_coefficient_slope_on_critical_line (x Lx lamx : ℝ) (hx : 0 < x) (hne : x * (1 - x) ≠ 0) (hne1 : 2 * x * Lx ≠ 0)
    (hne2 : 2 * x ^ 2 * (1 - x) * Lx ≠ 0) (eLx : Lx = log (2 * (1 - x) / x))
    (elamx : lamx = 1 - (1 - x) * Lx) :
    (-(1 / (2 * x * Lx))) / (x * (1 - x)) + 1 / (2 * x ^ 2) = (-lamx) / (2 * x ^ 2 * (1 - x) * Lx) := by
  subst elamx eLx
  grind

/-- Adding x(1−x)·Ad²/2 to the microcanonical quartic coefficient Bx = −kk²/(2x(1−x)) + kk/(2x²) − 1/(12x³) gives Bcan = (1−3x)/(24x³), which does not contain kk. -/
theorem canonical_quartic_coefficient_closed_form (x kk Ad Bcan Bx : ℝ) (hx : 0 < x) (hkk : 0 < kk) (hne : x * (1 - x) ≠ 0)
    (hne1 : 2 * x * (1 - x) ≠ 0) (eAd : Ad = (-kk) / (x * (1 - x)) + 1 / (2 * x ^ 2))
    (eBcan : Bcan = (1 - 3 * x) / (24 * x ^ 3))
    (eBx : Bx = (-kk ^ 2) / (2 * x * (1 - x)) + kk / (2 * x ^ 2) - 1 / (12 * x ^ 3)) :
    Bx + x * (1 - x) * Ad ^ 2 / 2 = Bcan := by
  subst eBx eBcan eAd
  grind

end CriticalLineAndTricriticalCoefficientsOf
